import Mathlib

/-!
# Silicon oxidation: temperature slope of the gas-to-reaction resistance ratio, and oxide growth rate

Oxygen crosses a gas layer, dissolves in a planar oxide by Henry's law, diffuses through it and reacts at the silicon in first order, with rate constant k_s.

The ratio of gas to reaction resistance is ε = k_s·H·k_B·T/h_g, with Henry coefficient H and gas transfer coefficient h_g. For fixed H and h_g and k_s ∝ exp(−E/(k_B·T)), ε is proportional to sT·exp(−se/sT), where sT is the thermal energy k_B·T and se the activation energy E.

For growth from bare silicon at constant temperature and steady flux, a is 1 + ε, tau is the scaled time k_s²·C*·t/(N₁·D), and grow is the scaled oxide thickness k_s·x/D. Here t is time, x thickness, D the diffusivity in the oxide, C* the dissolved oxygen concentration at saturation, and N₁ the number of oxygen molecules incorporated per oxide volume.
-/

open Real

namespace SiliconOxidationTemperatureSlopeOfThe

/-- The logarithmic slope of sT·exp(−se/sT), to which the ratio of gas to reaction resistance is proportional, with respect to the thermal energy sT is 1 + se/sT. -/
theorem log_slope_of_resistance_ratio_in_thermal_energy (sT se : ℝ) (hsT : 0 < sT) (hse : 0 < se) :
    sT * deriv (fun sT ↦ log (sT * exp ((-se) / sT))) sT = 1 + se / sT := by
  have hder : HasDerivAt (fun sT ↦ log (sT * exp ((-se) / sT))) _ sT :=
    ((hasDerivAt_id' _).fun_mul ((hasDerivAt_const _ (-se)).fun_div (hasDerivAt_id' _) (by positivity)).exp).log (by positivity)
  rw [hder.deriv]
  field_simp
  ring

/-- If the scaled oxide thickness follows grow = √(a² + 2·tau) − a, its derivative with respect to the scaled time tau is 1/(a + grow). -/
theorem scaled_growth_rate_from_thickness_law (a tau grow : ℝ) (ha : 0 < a) (htau : 0 < tau) (hne : a + grow ≠ 0)
    (egrow : grow = √(a ^ 2 + 2 * tau) - a) :
    deriv (fun tau ↦ √(a ^ 2 + 2 * tau) - a) tau = 1 / (a + grow) := by
  subst egrow
  have hder : HasDerivAt (fun tau ↦ √(a ^ 2 + 2 * tau) - a) _ tau :=
    ((((hasDerivAt_id' _).const_mul 2).const_add (a ^ 2)).sqrt (by positivity)).sub_const a
  rw [hder.deriv]
  ring

end SiliconOxidationTemperatureSlopeOfThe
